import Mathlib

/-!
# Derivatives of the free p-wave radial solutions

Consider elastic, nonrelativistic scattering by a central potential that vanishes beyond a radius R. Outside the potential, the radial wave function multiplied by r obeys, for the p wave (l = 1), the equation u″ = (2/r² − k²)u, where k is the wave number and a prime means d/dr. Its solutions are S₁(kr) and C₁(kr), with S₁(x) = x j₁(x) = sin x / x − cos x and C₁(x) = −x y₁(x) = cos x / x + sin x, where j₁ and y₁ are spherical Bessel functions. In the theorems, x is the dimensionless argument kr, taken to be positive, S₁ and C₁ are written out explicitly, and deriv is the derivative with respect to x. The two identities give the combination ru′ + u = d(ru)/dr used in matching solutions at the edge of a square well.
-/

open Real

namespace DerivativesOfTheFreePWave

/-- For x > 0, the regular free p-wave solution S₁(x) = sin x / x − cos x satisfies d(x S₁)/dx = x sin x. -/
theorem deriv_x_mul_regular_p_wave_eq_x_mul_sin (x : ℝ) (hx : 0 < x) :
    deriv (fun x ↦ x * (sin x / x - cos x)) x = x * sin x := by
  have hder : HasDerivAt (fun x ↦ x * (sin x / x - cos x)) _ x :=
    (hasDerivAt_id' _).fun_mul (((hasDerivAt_id' _).sin.fun_div (hasDerivAt_id' _) (by positivity)).fun_sub (hasDerivAt_id' _).cos)
  rw [hder.deriv]
  field_simp
  ring

/-- For x > 0, the irregular free p-wave solution C₁(x) = cos x / x + sin x satisfies d(x C₁)/dx = x cos x. -/
theorem deriv_x_mul_irregular_p_wave_eq_x_mul_cos (x : ℝ) (hx : 0 < x) :
    deriv (fun x ↦ x * (cos x / x + sin x)) x = x * cos x := by
  have hder : HasDerivAt (fun x ↦ x * (cos x / x + sin x)) _ x :=
    (hasDerivAt_id' _).fun_mul (((hasDerivAt_id' _).cos.fun_div (hasDerivAt_id' _) (by positivity)).fun_add (hasDerivAt_id' _).sin)
  rw [hder.deriv]
  field_simp
  ring

end DerivativesOfTheFreePWave
